import Mathlib

/-!
# Fermi level of a free-electron slab at a subband threshold

Independent electrons with spin degeneracy 2 fill a metal film at T = 0. The film lies between hard walls a distance L apart, is large in the plane, and has a fixed mean electron density. Its Fermi wavevector is k_F; that of the bulk metal of the same density is k_∞. With n₀ occupied subbands, counting the electrons gives (k_F L/π)² = 2x³/(3n₀) + (n₀ + 1)(2n₀ + 1)/6, where x = k_∞L/π. M is the number of the subband that begins to fill, treated as a real number in the theorems. X3 is the cube of x at the width where this happens, and its expression in M is a premise.
-/

open Real

namespace FermiLevelOfAFreeElectron

/-- At the threshold of subband M, the electron count with M − 1 occupied subbands gives (k_F L/π)² = M². -/
theorem fermi_wavevector_sq_at_threshold_before_filling (M X3 : ℝ) (hM : 0 < M) (hne : 3 * (M - 1) ≠ 0)
    (eX3 : X3 = M * (M - 1) * (4 * M + 1) / 4) :
    2 * X3 / (3 * (M - 1)) + M * (2 * M - 1) / 6 = M ^ 2 := by
  subst eX3
  grind

/-- At the same threshold, the electron count with M occupied subbands also gives (k_F L/π)² = M². -/
theorem fermi_wavevector_sq_at_threshold_after_filling (M X3 : ℝ) (hM : 0 < M) (eX3 : X3 = M * (M - 1) * (4 * M + 1) / 4) :
    2 * X3 / (3 * M) + (M + 1) * (2 * M + 1) / 6 = M ^ 2 := by
  subst eX3
  field_simp
  ring

end FermiLevelOfAFreeElectron
